import Mathlib

/-!
# Charge renormalisation in QED: pole terms and one-loop running

QED with n charged leptons is renormalised by minimal subtraction in d = 4 − 2ε dimensions. The bare coupling is α₀ = μ^(2ε)·α·Z, with Z = 1/Z₃. In Z, the coefficient of α/ε is c₁ = n/(3π) and that of α²/ε is c₂ = n/(8π²); both are taken as given. The pole equations then give −c₁c₂/3 as the coefficient of α³/ε² in Z₃.

The variable t is c₁α/ε. To first order in c₂, ln Z is −ln(1 − t) plus 2c₂ε/c₁² times the bracket t/(1 − t) + ln(1 − t).

For the one-loop running, ep is ε, c1 is c₁ (any positive number here), L is ln(μ/μ_r) with μ_r a reference scale, a is the coupling α at μ_r, and flow is the inverse coupling 1/α at L.
-/

open Real

namespace ChargeRenormalisationInQedPoleTerms

/-- One third of the product of the coefficients of α/ε and α²/ε in Z equals (n/3)²/(8π³). This is the magnitude of the coefficient of α³/ε² in Z₃. -/
theorem three_loop_double_pole_magnitude (n : ℝ) (hn : 0 < n) :
    n / (3 * π) * n / (8 * π ^ 2) / 3 = (n / 3) ^ 2 / (8 * π ^ 3) := by
  ring

/-- For the inverse coupling 1/α = c₁/ε + (1/a − c₁/ε)·exp(2εL), the derivative with respect to L is 2ε/α − 2c₁. -/
theorem deriv_inverse_coupling_one_loop (a c1 ep L flow : ℝ) (ha : 0 < a) (hc1 : 0 < c1) (hep : 0 < ep) (hL : 0 < L)
    (eflow : flow = c1 / ep + (1 / a - c1 / ep) * exp (2 * ep * L)) :
    deriv (fun L ↦ c1 / ep + (1 / a - c1 / ep) * exp (2 * ep * L)) L = 2 * ep * flow - 2 * c1 := by
  subst eflow
  have hder : HasDerivAt (fun L ↦ c1 / ep + (1 / a - c1 / ep) * exp (2 * ep * L)) _ L :=
    (((hasDerivAt_id' _).const_mul (2 * ep)).exp.const_mul (1 / a - c1 / ep)).const_add (c1 / ep)
  rw [hder.deriv]
  field_simp
  ring

end ChargeRenormalisationInQedPoleTerms
